import Mathlib

/-!
# Collapse field of a cylindrical magnetic bubble in a film

A laterally infinite film of thickness w is magnetized along its normal with magnetization M. It contains one circular bubble of reversed magnetization, with a thin wall of energy per area s; m is the vacuum permeability. On a bubble face, r is the length of a chord from a rim point, z the height above that point, and y = r/w. The ratio of bubble diameter to film thickness is x. The thickness-averaged field of the magnetization at the wall is −M·F(x)/x, counted positive along the magnetization outside the bubble, and F is approximated by Fa = x/(1 + 3x/4). The positive parameter v ≠ 1 expresses the ratio as x = 4v/(3(1 − v)). At collapse v equals us = √(3s/(4mM²w)), which is below 1, and Hs = M(1 − us)² is the collapse field in this approximation.
-/

open Real

namespace CollapseFieldOfACylindricalMagnetic

/-- At fixed height z, the derivative of √(r² + z²) − z with respect to the chord length r is r/√(r² + z²). -/
theorem deriv_chord_potential_term_wrt_chord_length (r z : ℝ) (hr : 0 < r) (hz : 0 < z) :
    deriv (fun r ↦ √(r ^ 2 + z ^ 2) - z) r = r / √(r ^ 2 + z ^ 2) := by
  have hder : HasDerivAt (fun r ↦ √(r ^ 2 + z ^ 2) - z) _ r :=
    ((((hasDerivAt_id' _).fun_pow 2).add_const (z ^ 2)).sqrt (by positivity)).sub_const z
  rw [hder.deriv]
  ring

/-- For a positive ratio y of chord length to film thickness, 4(1 + y²)³ − y²(3 + 2y²)² equals 4 + 3y². -/
theorem polynomial_difference_eq_four_add_three_y_sq (y : ℝ) (hy : 0 < y) :
    4 * (1 + y ^ 2) ^ 3 - y ^ 2 * (3 + 2 * y ^ 2) ^ 2 = 4 + 3 * y ^ 2 := by
  ring

/-- With M, w and m fixed, the derivative of the approximate collapse field Hs with respect to the wall energy per area s, multiplied by s/Hs, equals −us/(1 − us). -/
theorem collapse_field_relative_response_to_wall_energy (s M w m us Hs : ℝ) (hs : 0 < s) (hM : 0 < M) (hw : 0 < w) (hm : 0 < m) (hne : Hs ≠ 0)
    (hne1 : 1 - us ≠ 0) (eus : us = √(3 * s / (4 * m * M ^ 2 * w)))
    (eHs : Hs = M * (1 - us) ^ 2) :
    s * deriv (fun s ↦ M * (1 - √(3 * s / (4 * m * M ^ 2 * w))) ^ 2) s / Hs = (-us) / (1 - us) := by
  subst eHs eus
  have hder : HasDerivAt (fun s ↦ M * (1 - √(3 * s / (4 * m * M ^ 2 * w))) ^ 2) _ s :=
    ((((((hasDerivAt_id' _).const_mul 3).div_const (4 * m * M ^ 2 * w)).sqrt (by positivity)).const_sub 1).fun_pow 2).const_mul M
  rw [hder.deriv]
  grind

end CollapseFieldOfACylindricalMagnetic
